import Mathlib

/-!
# Trapped charge inside the tunnelling barrier of a SiC MOS oxide: two identities for its apparent depth

A thin sheet of trapped holes, of charge Q per area, lies at depth t from the SiC in a planar oxide of permittivity ε. Constant electron current is taken to mean a constant WKB exponent, without image force. In the uncharged oxide, injection from the SiC over the barrier Φ (in volts) needs the field F₀. The tunnelling length is ℓ = Φ/F₀, and t < ℓ.

The symbol et is η = Q/(εF₀); gg is g, defined by the emitter field F₀(1 + ηg); vv is v, the square root of the barrier height at the sheet divided by Φ. The premises give v³ = g(1 − η + ηg) and t/ℓ = (1 − v²)/(1 + ηg). Voltage shifts for both injection polarities, read as if the charge lay beyond the barrier, give the apparent depth tₐ = t/(1 − g).
-/

open Real

namespace TrappedChargeInsideTheTunnellingBarrier

/-- The expression 1 − g(1 − η + ηg), which is 1 − v³ under the constant-current condition, factors as (1 − g)(1 + ηg). -/
theorem one_sub_barrier_root_cubed_factors (gg et : ℝ) (hgg : 0 < gg) (het : 0 < et) :
    1 - gg * (1 - et + et * gg) = (1 - gg) * (1 + et * gg) := by
  ring

/-- For v > 0 and v³ ≠ 1, the expression (1 − v²)/(1 − v³) for the apparent depth in tunnelling lengths, tₐ/ℓ, equals (1 + v)/(1 + v + v²). -/
theorem apparent_depth_ratio_simplifies (vv : ℝ) (hvv : 0 < vv) (hne : 1 - vv ^ 3 ≠ 0) :
    (1 - vv ^ 2) / (1 - vv ^ 3) = (1 + vv) / (1 + vv + vv ^ 2) := by
  field_simp
  ring

end TrappedChargeInsideTheTunnellingBarrier
